import Mathlib

/-!
# Crossover energy between deposition and ion etching of a film

A silicon oxychloride film in a Cl₂/O₂ plasma grows from radicals (flux Γd, sticking fraction s), each sticking radical adding one formula unit. Ions (flux Γi) of energy E each remove A(√E − √t) formula units above the threshold energy t, and none below. Growth and removal balance at the crossover energy z = (√t + q)², where q = sΓd/(AΓi). The deposition share is f = q/(√t + q), and lam is a factor multiplying q at fixed t.

If the ions form two groups of equal flux with energies d above and d below their mean, both above threshold, balance requires the square roots of these energies to average to √z, where z remains the single-energy crossover. These roots are then √z ± d/(2√z). The variables t, q, lam, z and d are positive.
-/

open Real

namespace CrossoverEnergyBetweenDepositionAndIon

/-- At fixed threshold energy t, the logarithmic sensitivity of the crossover energy z = (√t + q)² to q, that is q · ∂(ln z)/∂q, equals twice the deposition share f = q/(√t + q). -/
theorem crossover_log_sensitivity_eq_twice_deposition_share (t q : ℝ) (ht : 0 < t) (hq : 0 < q) :
    q * deriv (fun q ↦ log ((√t + q) ^ 2)) q = 2 * q / (√t + q) := by
  have hder : HasDerivAt (fun q ↦ log ((√t + q) ^ 2)) _ q :=
    (((hasDerivAt_id' _).const_add (√t)).fun_pow 2).log (by positivity)
  rw [hder.deriv]
  field_simp
  ring

/-- Multiplying q by lam at fixed threshold energy changes the crossover energy by the relative amount 2f(lam − 1) + f²(lam − 1)², where f is the deposition share. -/
theorem relative_crossover_shift_under_finite_scaling (t q lam : ℝ) (ht : 0 < t) (hq : 0 < q) (hlam : 0 < lam) :
    (√t + lam * q) ^ 2 / (√t + q) ^ 2 - 1 = 2 * (q / (√t + q)) * (lam - 1) + (q / (√t + q)) ^ 2 * (lam - 1) ^ 2 := by
  field_simp
  ring

/-- The energies (√z + d/(2√z))² and (√z − d/(2√z))² assigned to the fast and slow ion groups differ by 2d. -/
theorem two_group_energies_differ_by_twice_offset (z d : ℝ) (hz : 0 < z) (hd : 0 < d) :
    (√z + d / (2 * √z)) ^ 2 - (√z - d / (2 * √z)) ^ 2 = 2 * d := by
  field_simp
  ring

/-- The mean of the two group energies (√z ± d/(2√z))² equals the single-energy crossover z plus d²/(4z). -/
theorem two_group_mean_energy_exceeds_crossover_quadratically (z d : ℝ) (hz : 0 < z) (hd : 0 < d) :
    ((√z + d / (2 * √z)) ^ 2 + (√z - d / (2 * √z)) ^ 2) / 2 = z + d ^ 2 / (4 * z) := by
  field_simp
  rw [Real.sq_sqrt (by positivity)]
  ring

end CrossoverEnergyBetweenDepositionAndIon
